import Mathlib

/-!
# Kohn–Sham and Fock gaps in the second-order correlation energy of Mg

For Mg (atomic units), the Kohn–Sham potential −Zs/r − t/(2r²) has levels −Zs²/(2(N−δ)²), where δ = l+1/2−√((l+1/2)²−t). Ds is the 3s–3p gap, Ks the 3s–3p exchange integral. Ritz is the λ² coefficient of the Rayleigh–Ritz bound from Φ+λ·cs·X, with interaction strength λ, Kohn–Sham determinant Φ and its normalised ¹S excitation X (3s²→3p²).

With Fock denominators, Gs is the occupied–virtual gap, sg the norm of HΦ's component orthogonal to Φ (H the Hamiltonian), and xs the norm of a trial correction.

A two-electron valence model has one-electron energies hs (3s), hp (3p) and direct Coulomb integrals Ja (3s–3s), Jb (3s–3p). Its determinant energy is polynomial in the occupations ma, mc of same-spin 3s and 3p orbitals; its derivatives at 3s² are the Fock eigenvalues, whose difference is Gocc. Omega is the energy change for a same-spin move 3s→3p.
-/

open Real

namespace KohnShamAndFockGapsIn

/-- The derivative of the Kohn–Sham gap ε(3p) − ε(3s) with respect to t at t = 0 is 2·Zs²/81. -/
theorem kohn_sham_gap_slope_at_zero (Zs : ℝ) (hZs : 0 < Zs) (hne : 2 * (3 - (3 / 2 - √(9 / 4 - 0))) ^ 2 ≠ 0)
    (hne1 : 2 * (3 - (1 / 2 - √(1 / 4 - 0))) ^ 2 ≠ 0) :
    deriv (fun t ↦ (-Zs ^ 2) / (2 * (3 - (3 / 2 - √(9 / 4 - t))) ^ 2) - (-Zs ^ 2) / (2 * (3 - (1 / 2 - √(1 / 4 - t))) ^ 2)) 0 = 2 * Zs ^ 2 / 81 := by
  have hder : HasDerivAt (fun t ↦ (-Zs ^ 2) / (2 * (3 - (3 / 2 - √(9 / 4 - t))) ^ 2) - (-Zs ^ 2) / (2 * (3 - (1 / 2 - √(1 / 4 - t))) ^ 2)) _ 0 :=
    ((hasDerivAt_const _ (-Zs ^ 2)).fun_div (((((((hasDerivAt_id' _).const_sub (9 / 4)).sqrt (by positivity)).const_sub (3 / 2)).const_sub 3).fun_pow 2).const_mul 2) (by positivity)).fun_sub ((hasDerivAt_const _ (-Zs ^ 2)).fun_div (((((((hasDerivAt_id' _).const_sub (1 / 4)).sqrt (by positivity)).const_sub (1 / 2)).const_sub 3).fun_pow 2).const_mul 2) (by positivity))
  rw [hder.deriv]
  ring

/-- In the valence model, the 3p Fock eigenvalue minus the 3s one, each taken as an occupation derivative of the determinant energy, is hp − hs + 2·Jb − Ks − Ja. -/
theorem valence_fock_gap_formula (Ks hs hp Ja Jb Gocc : ℝ) (hKs : 0 < Ks) (hhs : 0 < hs) (hhp : 0 < hp) (hJa : 0 < Ja)
    (hJb : 0 < Jb)
    (eGocc : Gocc = deriv (fun mc ↦ hs * (1 + 1) + hp * mc + Ja * 1 * 1 + (Jb - Ks) * 1 * mc + Jb * 1 * mc) 0 - deriv (fun ma ↦ hs * (ma + 1) + hp * 0 + Ja * ma * 1 + (Jb - Ks) * ma * 0 + Jb * 1 * 0) 1) :
    Gocc = hp - hs + 2 * Jb - Ks - Ja := by
  subst eGocc
  have hder1 : HasDerivAt (fun mc ↦ hs * (1 + 1) + hp * mc + Ja * 1 * 1 + (Jb - Ks) * 1 * mc + Jb * 1 * mc) _ 0 :=
    (((((hasDerivAt_id' _).const_mul hp).const_add (hs * (1 + 1))).add_const (Ja * 1 * 1)).fun_add ((hasDerivAt_id' _).const_mul ((Jb - Ks) * 1))).fun_add ((hasDerivAt_id' _).const_mul (Jb * 1))
  have hder2 : HasDerivAt (fun ma ↦ hs * (ma + 1) + hp * 0 + Ja * ma * 1 + (Jb - Ks) * ma * 0 + Jb * 1 * 0) _ 1 :=
    ((((((hasDerivAt_id' _).add_const 1).const_mul hs).add_const (hp * 0)).fun_add (((hasDerivAt_id' _).const_mul Ja).mul_const 1)).fun_add (((hasDerivAt_id' _).const_mul (Jb - Ks)).mul_const 0)).add_const (Jb * 1 * 0)
  rw [hder1.deriv, hder2.deriv]
  ring

/-- For positive Ks, Ds and cs, the Rayleigh–Ritz coefficient 2·Ds·cs² + 2√3·Ks·cs equals 2·Ds·(cs + √3·Ks/(2·Ds))² − 3·Ks²/(2·Ds). -/
theorem ritz_coefficient_completed_square (Ks Ds cs Ritz : ℝ) (hKs : 0 < Ks) (hDs : 0 < Ds) (hcs : 0 < cs)
    (eRitz : Ritz = 2 * Ds * cs ^ 2 + 2 * √3 * Ks * cs) :
    Ritz = 2 * Ds * (cs + √3 * Ks / (2 * Ds)) ^ 2 - 3 * Ks ^ 2 / (2 * Ds) := by
  subst eRitz
  grind

/-- For positive Gs, sg and xs, the quadratic Gs·xs² − 2·sg·xs of the Hylleraas bound equals Gs·(xs − sg/Gs)² − sg²/Gs. -/
theorem hylleraas_bound_completed_square (Gs sg xs : ℝ) (hGs : 0 < Gs) (hsg : 0 < sg) (hxs : 0 < xs) :
    Gs * xs ^ 2 - 2 * sg * xs = Gs * (xs - sg / Gs) ^ 2 - sg ^ 2 / Gs := by
  field_simp
  ring

/-- In the valence model, moving one electron from 3s to 3p without changing its spin changes the determinant energy by hp − hs + Jb − Ja. -/
theorem same_spin_excitation_energy_formula (Ks hs hp Ja Jb Omega : ℝ) (hKs : 0 < Ks) (hhs : 0 < hs) (hhp : 0 < hp) (hJa : 0 < Ja)
    (hJb : 0 < Jb)
    (eOmega : Omega = hs * (0 + 1) + hp * 1 + Ja * 0 * 1 + (Jb - Ks) * 0 * 1 + Jb * 1 * 1 - (hs * (1 + 1) + hp * 0 + Ja * 1 * 1 + (Jb - Ks) * 1 * 0 + Jb * 1 * 0)) :
    Omega = hp - hs + Jb - Ja := by
  subst eOmega
  ring

/-- In the valence model, the energy change Omega of the same-spin move 3s→3p equals the Fock gap Gocc minus the same-spin 3s–3p repulsion Jb − Ks. -/
theorem excitation_energy_eq_fock_gap_sub_same_spin_repulsion (Ks hs hp Ja Jb Gocc Omega : ℝ) (hKs : 0 < Ks) (hhs : 0 < hs) (hhp : 0 < hp)
    (hJa : 0 < Ja) (hJb : 0 < Jb)
    (eGocc : Gocc = deriv (fun mc ↦ hs * (1 + 1) + hp * mc + Ja * 1 * 1 + (Jb - Ks) * 1 * mc + Jb * 1 * mc) 0 - deriv (fun ma ↦ hs * (ma + 1) + hp * 0 + Ja * ma * 1 + (Jb - Ks) * ma * 0 + Jb * 1 * 0) 1)
    (eOmega : Omega = hs * (0 + 1) + hp * 1 + Ja * 0 * 1 + (Jb - Ks) * 0 * 1 + Jb * 1 * 1 - (hs * (1 + 1) + hp * 0 + Ja * 1 * 1 + (Jb - Ks) * 1 * 0 + Jb * 1 * 0)) :
    Omega = Gocc - (Jb - Ks) := by
  subst eOmega eGocc
  have hder1 : HasDerivAt (fun mc ↦ hs * (1 + 1) + hp * mc + Ja * 1 * 1 + (Jb - Ks) * 1 * mc + Jb * 1 * mc) _ 0 :=
    (((((hasDerivAt_id' _).const_mul hp).const_add (hs * (1 + 1))).add_const (Ja * 1 * 1)).fun_add ((hasDerivAt_id' _).const_mul ((Jb - Ks) * 1))).fun_add ((hasDerivAt_id' _).const_mul (Jb * 1))
  have hder2 : HasDerivAt (fun ma ↦ hs * (ma + 1) + hp * 0 + Ja * ma * 1 + (Jb - Ks) * ma * 0 + Jb * 1 * 0) _ 1 :=
    ((((((hasDerivAt_id' _).add_const 1).const_mul hs).add_const (hp * 0)).fun_add (((hasDerivAt_id' _).const_mul Ja).mul_const 1)).fun_add (((hasDerivAt_id' _).const_mul (Jb - Ks)).mul_const 0)).add_const (Jb * 1 * 0)
  rw [hder1.deriv, hder2.deriv]
  ring

end KohnShamAndFockGapsIn
